import Mathlib

/-!
# Van der Waals equation for a square-well fluid: critical point and second virial coefficient

A classical fluid has hard cores of diameter σ and an attractive square well of depth ε extending to l·σ. Treating the attraction to first order in mean field, and the core as an excluded volume, gives the van der Waals pressure p = rho·kT/(1 − B·rho) − A·rho². Here rho is the number density, kT is Boltzmann's constant times temperature, B = 2πσ³/3 is the excluded-volume constant per molecule, and A = εB(l³ − 1) is the attraction constant. The first term of p is the core term. The critical point lies at rho = 1/(3B) and kT = 8A/(27B).

With x = ε/kT, Mayer's formula gives the second virial coefficient of the square well, without the mean-field approximation, as B[1 − (l³ − 1)(exp x − 1)]. The van der Waals equation gives B[1 − (l³ − 1)x]. These expressions are taken as given.
-/

open Real

namespace VanDerWaalsEquationForA

/-- For positive kT, A, B and rho with B·rho ≠ 1, the derivative of the van der Waals pressure with respect to rho at fixed temperature is [kT − (2A/B)·y(1 − y)²]/(1 − y)², where y = B·rho. -/
theorem van_der_waals_isotherm_slope (kT A rho B : ℝ) (hkT : 0 < kT) (hA : 0 < A) (hrho : 0 < rho) (hB : 0 < B)
    (hne : 1 - B * rho ≠ 0) (hne1 : (1 - B * rho) ^ 2 ≠ 0) :
    deriv (fun rho ↦ rho * kT / (1 - B * rho) - A * rho ^ 2) rho = (kT - 2 * A / B * (B * rho) * (1 - B * rho) ^ 2) / (1 - B * rho) ^ 2 := by
  have hder : HasDerivAt (fun rho ↦ rho * kT / (1 - B * rho) - A * rho ^ 2) _ rho :=
    (((hasDerivAt_id' _).mul_const kT).fun_div (((hasDerivAt_id' _).const_mul B).const_sub 1) hne).fun_sub (((hasDerivAt_id' _).fun_pow 2).const_mul A)
  rw [hder.deriv]
  field_simp
  ring

/-- At kT = 8A/(27B), the derivative of the core term rho·kT/(1 − B·rho) with respect to rho, evaluated at rho = 1/(3B), is 2A/(3B). -/
theorem core_term_slope_at_critical_point (A B : ℝ) (hA : 0 < A) (hB : 0 < B) (hne : 1 - B * (1 / (3 * B)) ≠ 0) :
    deriv (fun rho ↦ rho * (8 * A / (27 * B)) / (1 - B * rho)) (1 / (3 * B)) = 2 * A / (3 * B) := by
  have hder : HasDerivAt (fun rho ↦ rho * (8 * A / (27 * B)) / (1 - B * rho)) _ (1 / (3 * B)) :=
    ((hasDerivAt_id' _).mul_const (8 * A / (27 * B))).fun_div (((hasDerivAt_id' _).const_mul B).const_sub 1) (by positivity)
  rw [hder.deriv]
  field_simp
  ring

/-- At rho = 1/(3B) and kT = 8A/(27B), the van der Waals pressure equals A/(27B²). -/
theorem pressure_at_critical_point (A B : ℝ) (hA : 0 < A) (hB : 0 < B) (hne : 1 - B * (1 / (3 * B)) ≠ 0) :
    1 / (3 * B) * (8 * A / (27 * B)) / (1 - B * (1 / (3 * B))) - A * (1 / (3 * B)) ^ 2 = A / (27 * B ^ 2) := by
  field_simp
  ring

/-- The derivative of the square-well second virial coefficient B[1 − (l³ − 1)(exp x − 1)] with respect to x = ε/kT, at x = 0, is −B(l³ − 1). -/
theorem square_well_second_virial_slope_at_zero (l B : ℝ) (hl : 0 < l) (hB : 0 < B) :
    deriv (fun x ↦ B * (1 - (l ^ 3 - 1) * (exp x - 1))) 0 = (-B) * (l ^ 3 - 1) := by
  have hder : HasDerivAt (fun x ↦ B * (1 - (l ^ 3 - 1) * (exp x - 1))) _ 0 :=
    ((((hasDerivAt_id' _).exp.sub_const 1).const_mul (l ^ 3 - 1)).const_sub 1).const_mul B
  rw [hder.deriv]
  simp
  ring

end VanDerWaalsEquationForA
